import Mathlib

/-!
# Relaxation of a meniscus against trapped gas in a blind hole

Capillarity draws liquid into a blind round hole of diameter D and depth L until the trapped gas stops it. The gas is ideal, with fixed temperature and amount. It starts at the pressure p, which the liquid at the mouth keeps. The liquid, of viscosity m, moves in Poiseuille flow; inertia, gravity, entrance losses and gas drag are neglected.

The meniscus depth x is measured from the mouth, and xs is its resting depth under Boyle's law. The capillary pressure is q = 4sw/D, with s the surface tension and w the cosine of the constant, acute contact angle. The scaled depths are u = x/L and b = xs/L.

Boyle's law gives the gas pressure pL/(L − x). The linear gas law p(1 + x/L) is its first-order expansion about the empty hole.
-/

open Real

namespace RelaxationOfAMeniscusAgainstTrapped

/-- Under the linear gas law, minus the derivative of the meniscus velocity with respect to depth, taken at the depth Lq/p, is D²p²/(32mL²q). -/
theorem relaxation_rate_of_linear_gas_law (L p q m D : ℝ) (hL : 0 < L) (hp : 0 < p) (hq : 0 < q) (hm : 0 < m) (hD : 0 < D) :
    -deriv (fun x ↦ D ^ 2 * (q - p * x / L) / (32 * m * x)) (L * q / p) = D ^ 2 * p ^ 2 / (32 * m * L ^ 2 * q) := by
  have hder : HasDerivAt (fun x ↦ D ^ 2 * (q - p * x / L) / (32 * m * x)) _ (L * q / p) :=
    (((((hasDerivAt_id' _).const_mul p).div_const L).const_sub q).const_mul (D ^ 2)).fun_div ((hasDerivAt_id' _).const_mul (32 * m)) (by positivity)
  rw [hder.deriv]
  field_simp
  ring

/-- At the depth Lq/p, where the linear gas law puts the resting point, the gas pressure p + q times the remaining gas length is pL(1 − (q/p)²). -/
theorem pressure_times_gas_length_at_linear_law_plateau (L p q : ℝ) (hL : 0 < L) (hp : 0 < p) (hq : 0 < q) :
    (p + q) * (L - L * q / p) = p * L * (1 - (q / p) ^ 2) := by
  field_simp
  ring

/-- In units of p, the gas pressure from Boyle's law minus that from the linear gas law is u²/(1 − u). -/
theorem boyle_pressure_minus_linear_law (u : ℝ) (hu : 0 < u) (hne : 1 - u ≠ 0) :
    1 / (1 - u) - 1 - u = u ^ 2 / (1 - u) := by
  field_simp
  ring

/-- Under Boyle's law, the meniscus velocity is zero at the depth Lq/(p + q). -/
theorem meniscus_velocity_zero_at_plateau (L p q m D xs : ℝ) (hL : 0 < L) (hp : 0 < p) (hq : 0 < q) (hm : 0 < m) (hD : 0 < D)
    (hne : L - xs ≠ 0) (exs : xs = L * q / (p + q)) :
    D ^ 2 * (p + q - p * L / (L - xs)) / (32 * m * xs) = 0 := by
  subst exs
  grind

/-- At the resting depth Lq/(p + q), the derivative of the Boyle gas pressure with respect to the meniscus depth is (p + q)²/(pL). -/
theorem gas_pressure_slope_at_plateau (L p q xs : ℝ) (hL : 0 < L) (hp : 0 < p) (hq : 0 < q) (hne : L - xs ≠ 0)
    (exs : xs = L * q / (p + q)) :
    deriv (fun x ↦ p * L / (L - x)) xs = (p + q) ^ 2 / (p * L) := by
  subst exs
  have hder : HasDerivAt (fun x ↦ p * L / (L - x)) _ (L * q / (p + q)) :=
    (hasDerivAt_const _ (p * L)).fun_div ((hasDerivAt_id' _).const_sub L) (by positivity)
  rw [hder.deriv]
  grind

/-- At the mouth of the hole, the derivative of the Boyle gas pressure with respect to the meniscus depth is p/L. -/
theorem gas_pressure_slope_at_empty_hole (L p : ℝ) (hL : 0 < L) (hp : 0 < p) (hne : L - 0 ≠ 0) :
    deriv (fun x ↦ p * L / (L - x)) 0 = p / L := by
  have hder : HasDerivAt (fun x ↦ p * L / (L - x)) _ 0 :=
    (hasDerivAt_const _ (p * L)).fun_div ((hasDerivAt_id' _).const_sub L) (by positivity)
  rw [hder.deriv]
  field_simp
  ring

/-- The filling time in units of 32mL²/(D²(p + q)), written as b(1 − b) ln(b/(b − u)) − (1 − b)u + u²/2, has the derivative u(1 − u)/(b − u) with respect to the scaled depth u. -/
theorem deriv_scaled_filling_time (u b : ℝ) (hu : 0 < u) (hb : 0 < b) (hne : b - u ≠ 0) :
    deriv (fun u ↦ b * (1 - b) * log (b / (b - u)) - (1 - b) * u + u ^ 2 / 2) u = u * (1 - u) / (b - u) := by
  have hder : HasDerivAt (fun u ↦ b * (1 - b) * log (b / (b - u)) - (1 - b) * u + u ^ 2 / 2) _ u :=
    (((((hasDerivAt_const _ b).fun_div ((hasDerivAt_id' _).const_sub b) hne).log (by positivity)).const_mul (b * (1 - b))).fun_sub ((hasDerivAt_id' _).const_mul (1 - b))).fun_add (((hasDerivAt_id' _).fun_pow 2).div_const 2)
  rw [hder.deriv]
  field_simp
  ring

/-- With q = 4sw/D inserted, the relaxation rate D²(p + q)³/(32mL²pq) under Boyle's law equals s²w²/(2mL²p) times (1 + pD/(4sw))³. -/
theorem relaxation_rate_in_terms_of_surface_tension (L p m D s w : ℝ) (hL : 0 < L) (hp : 0 < p) (hm : 0 < m) (hD : 0 < D) (hs : 0 < s)
    (hw : 0 < w) :
    D ^ 2 * (p + 4 * s * w / D) ^ 3 / (32 * m * L ^ 2 * p * (4 * s * w / D)) = s ^ 2 * w ^ 2 / (2 * m * L ^ 2 * p) * (1 + p * D / (4 * s * w)) ^ 3 := by
  field_simp
  ring

end RelaxationOfAMeniscusAgainstTrapped
